import Mathlib

/-!
# Identities for finite-gap potentials with one and two gaps

Let H = −d²/dx² + u have band edges E₀ < … < E_2g, and R(E) = ∏(E − Eⱼ). For a finite-gap potential the resolvent diagonal is F/(2√(−R)), with F = ∏(E − μⱼ(x)) of degree g. Taken as premises are 2FF″ − F′² − 4(u − E)F² = 4R (primes are x-derivatives) and the trace formula u = ΣEⱼ − 2Σμⱼ.

For two gaps, m1, m2 are μ₁, μ₂; p1, p2 are μ₁′, μ₂′; q1, q2 are μ₁″, μ₂″; uu is u. The polynomial k1·E + k0 is the numerator of a differential (k1·E + k0)dE/y on y² = R(E).

For one gap, mm = k² is the squared elliptic modulus, the edges are mm, 1, 1 + mm, En is E, s = sn²x, μ = 1 + mm(1 − s), Fl = En − μ, and sp2 stands for s′² = 4s(1 − s)(1 − mm·s).
-/

open Real

namespace IdentitiesForFiniteGapPotentialsWith

/-- For F = (E − μ₁)(E − μ₂), with F′ and F″ written out by the product rule, the expression 2FF″ − F′² − 4(u − E)F² at E = μ₁ equals −μ₁′²(μ₁ − μ₂)². -/
theorem two_gap_quadratic_expression_at_first_zero (m1 m2 p1 p2 q1 q2 uu : ℝ) :
    2 * ((m1 - m1) * (m1 - m2)) * ((-q1) * (m1 - m2) - q2 * (m1 - m1) + 2 * p1 * p2) - ((-p1) * (m1 - m2) - p2 * (m1 - m1)) ^ 2 - 4 * (uu - m1) * ((m1 - m1) * (m1 - m2)) ^ 2 = (-p1 ^ 2) * (m1 - m2) ^ 2 := by
  ring

/-- For the edges k², 1, 1 + k² and μ = 1 + k²(1 − s), the trace formula expression ΣEⱼ − 2μ equals 2k²s. -/
theorem one_gap_trace_formula_value (s mm : ℝ) (hs : 0 < s) (hmm : 0 < mm) :
    mm + 1 + (1 + mm) - 2 * (1 + mm * (1 - s)) = 2 * mm * s := by
  ring

/-- With u = 2k²s, F′² written as k⁴·sp2 and F″ as (k²/2)·d(sp2)/ds, the expression 2FF″ − F′² − 4(u − E)F² equals 4(E − k²)(E − 1)(E − 1 − k²) for every real E. -/
theorem one_gap_potential_satisfies_quadratic_identity (En s mm Fl sp2 : ℝ) (hs : 0 < s) (hmm : 0 < mm) (eFl : Fl = En - (1 + mm * (1 - s)))
    (esp2 : sp2 = 4 * s * (1 - s) * (1 - mm * s)) :
    2 * Fl * mm * deriv (fun s ↦ 4 * s * (1 - s) * (1 - mm * s)) s / 2 - mm ^ 2 * sp2 - 4 * (2 * mm * s - En) * Fl ^ 2 = 4 * (En - mm) * (En - 1) * (En - 1 - mm) := by
  subst esp2 eFl
  have hder : HasDerivAt (fun s ↦ 4 * s * (1 - s) * (1 - mm * s)) _ s :=
    (((hasDerivAt_id' _).const_mul 4).fun_mul ((hasDerivAt_id' _).const_sub 1)).fun_mul (((hasDerivAt_id' _).const_mul mm).const_sub 1)
  rw [hder.deriv]
  ring

/-- For distinct μ₁ and μ₂, the Lagrange interpolation sum (k1·μ₁ + k0)/(μ₁ − μ₂) + (k1·μ₂ + k0)/(μ₂ − μ₁) equals the leading coefficient k1. -/
theorem two_point_lagrange_sum_eq_leading_coefficient (m1 m2 k0 k1 : ℝ) (hne : m1 - m2 ≠ 0) (hne1 : m2 - m1 ≠ 0) :
    (k1 * m1 + k0) / (m1 - m2) + (k1 * m2 + k0) / (m2 - m1) = k1 := by
  field_simp
  ring

end IdentitiesForFiniteGapPotentialsWith
